import Mathlib

/-!
# Bruggeman effective conductivity of a metal–binder mixture

Spherical metal grains (conductivity s1, volume fraction f) and binder grains (conductivity s2, volume fraction 1 − f) are randomly mixed and conduct steadily and ohmically, without contact resistance. In the Bruggeman model each grain sits in a uniform medium of the effective conductivity s, with the uniform field Ef far away. Rr is the grain radius. A metal grain has the dipole coefficient (s1 − s)/(s1 + 2s), a binder grain the same with s2; self-consistency requires their average, weighted by volume fraction, to vanish. The coefficient bb = (3f − 1)s1 + (2 − 3f)s2 belongs to the resulting quadratic equation for s. For an insulating binder, s = s1(3f − 1)/2 above the threshold f = 1/3. For a weakly conducting binder, y is the ratio s2/s1, and dp is the distance in f from 1/3 to the upper edge of the rounded threshold, defined by bb = √(8·s1·s2).
-/

open Real

namespace BruggemanEffectiveConductivityOfAMetal

/-- At the surface of a metal grain, the cos θ amplitude of the outer potential, made up of the far field and the dipole term, equals that of a uniform inner field 3s/(s1 + 2s) · Ef. -/
theorem surface_potential_matches_uniform_inner_field (Rr Ef s s1 : ℝ) (hRr : 0 < Rr) (hEf : 0 < Ef) (hs : 0 < s) (hs1 : 0 < s1) :
    (-Ef) * (Rr - (s1 - s) / (s1 + 2 * s) * Rr ^ 3 / Rr ^ 2) = (-3) * s / (s1 + 2 * s) * Ef * Rr := by
  field_simp
  ring

/-- Cleared of its denominators, the self-consistency expression is a quadratic polynomial in the effective conductivity s, with bb as its linear coefficient. -/
theorem self_consistency_expression_as_quadratic (s s1 s2 f bb : ℝ) (hs : 0 < s) (hs1 : 0 < s1) (hs2 : 0 < s2) (hf : 0 < f)
    (ebb : bb = (3 * f - 1) * s1 + (2 - 3 * f) * s2) :
    f * (s1 - s) * (s2 + 2 * s) + (1 - f) * (s2 - s) * (s1 + 2 * s) = s1 * s2 + bb * s - 2 * s ^ 2 := by
  subst ebb
  ring

/-- The derivative of a metal grain's dipole coefficient with respect to the effective conductivity s is −3·s1/(s1 + 2s)². -/
theorem deriv_dipole_coefficient_wrt_effective_conductivity (s s1 : ℝ) (hs : 0 < s) (hs1 : 0 < s1) :
    deriv (fun s ↦ (s1 - s) / (s1 + 2 * s)) s = (-3) * s1 / (s1 + 2 * s) ^ 2 := by
  have hder : HasDerivAt (fun s ↦ (s1 - s) / (s1 + 2 * s)) _ s :=
    ((hasDerivAt_id' _).const_sub s1).fun_div (((hasDerivAt_id' _).const_mul 2).const_add s1) (by positivity)
  rw [hder.deriv]
  ring

/-- The mean fields for an insulating binder above threshold, (3f − 1)/(2f) in the metal and 3/2 in the binder relative to the far field, add up to one when weighted by volume fraction. -/
theorem insulating_binder_weighted_fields_sum_to_one (f : ℝ) (hf : 0 < f) :
    f * (3 * f - 1) / (2 * f) + (1 - f) * 3 / 2 = 1 := by
  field_simp
  ring

/-- For the insulating-binder conductivity s1(3f − 1)/2, the logarithmic derivative with respect to ln f is 3f/(3f − 1). -/
theorem log_sensitivity_of_conductivity_to_metal_fraction (s1 f : ℝ) (hs1 : 0 < s1) (hf : 0 < f) (hne : s1 * (3 * f - 1) / 2 ≠ 0)
    (hne1 : 3 * f - 1 ≠ 0) :
    f * deriv (fun f ↦ s1 * (3 * f - 1) / 2) f / (s1 * (3 * f - 1) / 2) = 3 * f / (3 * f - 1) := by
  have hder : HasDerivAt (fun f ↦ s1 * (3 * f - 1) / 2) _ f :=
    ((((hasDerivAt_id' _).const_mul 3).sub_const 1).const_mul s1).div_const 2
  rw [hder.deriv]
  field_simp

/-- At the metal fraction 1/3 + dp, with dp = (√(8y) − y)/(3(1 − y)), the linear coefficient bb divided by s1 equals √(8y). -/
theorem rounded_threshold_upper_edge (y dp : ℝ) (hy : 0 < y) (hne : 3 * (1 - y) ≠ 0)
    (edp : dp = (√(8 * y) - y) / (3 * (1 - y))) :
    3 * (1 / 3 + dp) - 1 + (2 - 3 * (1 / 3 + dp)) * y = √(8 * y) := by
  subst edp
  grind

end BruggemanEffectiveConductivityOfAMetal
